import Mathlib

/-!
# Distortion of a chucked wafer: edge conditions and the first correction to the small-bow slope

A film bends a free wafer, an isotropic elastic Kirchhoff plate of thickness t, radius a, Young's modulus Y and Poisson ratio nu > 0, into an axisymmetric shape with slope φ(r) at radius r. Its bending stiffness is D = Yt³/[12(1−nu²)], its stretching stiffness C = Yt/(1−nu²). For bow small compared with t, frictionless flat clamping leaves the radial displacement u = −(t/6)φ. The edge conditions are D(φ′+nu·φ/r) = tF/2 (free) and C(u′+nu·u/r) = −F (clamped), with F the film's edge force per length and ′ = d/dr.

The first two theorems take φ = kr + br³ with k, b > 0. The others concern a uniform film with small-bow curvature k and leading-order bow B = ka²/2. Mid-plane stretching adds the leading slope correction phi1 = −kr(B/t)²g(r/a), where g(ρ) = [(1−nu²)/8]·[2(2+nu)/(1+nu) − 3ρ² + ρ⁴]. K1 abbreviates 3(1−nu²)k³/(4t²).
-/

open Real

namespace DistortionOfAChuckedWaferEdge

/-- For the slope φ = kr + br³, the quantity D(φ′ + nu·φ/r) at the edge r = a equals tF/2 with F = (2D/t)[(1+nu)k + (3+nu)ba²]. -/
theorem cubic_slope_free_edge_condition (t Y k b a nu D : ℝ) (ht : 0 < t) (hY : 0 < Y) (hk : 0 < k) (hb : 0 < b) (ha : 0 < a)
    (hnu : 0 < nu) (hne : 12 * (1 - nu ^ 2) ≠ 0) (eD : D = Y * t ^ 3 / (12 * (1 - nu ^ 2))) :
    D * (deriv (fun r ↦ k * r + b * r ^ 3) a + nu * (k * a + b * a ^ 3) / a) = t / 2 * (2 * (Y * t ^ 3 / (12 * (1 - nu ^ 2))) / t * ((1 + nu) * k + b * (4 * a ^ 2 - (1 - nu) * a ^ 2))) := by
  subst eD
  have hder : HasDerivAt (fun r ↦ k * r + b * r ^ 3) _ a :=
    ((hasDerivAt_id' _).const_mul k).fun_add (((hasDerivAt_id' _).fun_pow 3).const_mul b)
  rw [hder.deriv]
  field_simp
  ring

/-- The displacement u = −(t/6)(kr + br³) satisfies the clamped wafer's edge condition C(u′ + nu·u/r) = −F at r = a, with the same F = (2D/t)[(1+nu)k + (3+nu)ba²]. -/
theorem cubic_slope_displacement_clamped_edge_condition (t Y k b a nu C : ℝ) (ht : 0 < t) (hY : 0 < Y) (hk : 0 < k) (hb : 0 < b) (ha : 0 < a)
    (hnu : 0 < nu) (hne : 1 - nu ^ 2 ≠ 0) (hne1 : 12 * (1 - nu ^ 2) ≠ 0)
    (eC : C = Y * t / (1 - nu ^ 2)) :
    C * (deriv (fun r ↦ (-t) / 6 * (k * r + b * r ^ 3)) a + nu * ((-t) / 6 * (k * a + b * a ^ 3)) / a) = -(2 * (Y * t ^ 3 / (12 * (1 - nu ^ 2))) / t * ((1 + nu) * k + b * (4 * a ^ 2 - (1 - nu) * a ^ 2))) := by
  subst eC
  have hder : HasDerivAt (fun r ↦ (-t) / 6 * (k * r + b * r ^ 3)) _ a :=
    (((hasDerivAt_id' _).const_mul k).fun_add (((hasDerivAt_id' _).fun_pow 3).const_mul b)).const_mul ((-t) / 6)
  rw [hder.deriv]
  field_simp
  ring

/-- The slope correction phi1 = −kr(B/t)²g(r/a) equals the polynomial K1(a²r³/8 − r⁵/24) − (2+nu)K1·a⁴r/[12(1+nu)]. -/
theorem slope_correction_polynomial_form (r t k a nu K1 phi1 : ℝ) (hr : 0 < r) (ht : 0 < t) (hk : 0 < k) (ha : 0 < a)
    (hnu : 0 < nu) (eK1 : K1 = 3 * (1 - nu ^ 2) * k ^ 3 / (4 * t ^ 2))
    (ephi1 : phi1 = (-k) * r * (k * a ^ 2 / (2 * t)) ^ 2 * ((1 - nu ^ 2) / 8 * (2 * (2 + nu) / (1 + nu) - 3 * (r / a) ^ 2 + (r / a) ^ 4))) :
    phi1 = K1 * (a ^ 2 * r ^ 3 / 8 - r ^ 5 / 24) - (2 + nu) * K1 * a ^ 4 * r / (12 * (1 + nu)) := by
  subst ephi1 eK1
  field_simp
  ring

/-- The slope correction satisfies phi1′ = −nu·phi1/r at r = a, so it adds no radial bending moment at the edge. -/
theorem slope_correction_free_edge_condition (t k a nu : ℝ) (ht : 0 < t) (hk : 0 < k) (ha : 0 < a) (hnu : 0 < nu) :
    deriv (fun r ↦ (-k) * r * (k * a ^ 2 / (2 * t)) ^ 2 * ((1 - nu ^ 2) / 8 * (2 * (2 + nu) / (1 + nu) - 3 * (r / a) ^ 2 + (r / a) ^ 4))) a = (-nu) * ((-k) * a * (k * a ^ 2 / (2 * t)) ^ 2 * ((1 - nu ^ 2) / 8 * (2 * (2 + nu) / (1 + nu) - 3 * (a / a) ^ 2 + (a / a) ^ 4))) / a := by
  have hder : HasDerivAt (fun r ↦ (-k) * r * (k * a ^ 2 / (2 * t)) ^ 2 * ((1 - nu ^ 2) / 8 * (2 * (2 + nu) / (1 + nu) - 3 * (r / a) ^ 2 + (r / a) ^ 4))) _ a :=
    (((hasDerivAt_id' _).const_mul (-k)).mul_const ((k * a ^ 2 / (2 * t)) ^ 2)).fun_mul (((((((hasDerivAt_id' _).div_const a).fun_pow 2).const_mul 3).const_sub (2 * (2 + nu) / (1 + nu))).fun_add (((hasDerivAt_id' _).div_const a).fun_pow 4)).const_mul ((1 - nu ^ 2) / 8))
  rw [hder.deriv]
  field_simp
  ring

/-- At the wafer centre, the radial profile of the relative correction has the value g(0) = (1−nu)(2+nu)/4. -/
theorem correction_profile_at_centre (nu : ℝ) (hnu : 0 < nu) :
    (1 - nu ^ 2) / 8 * (2 * (2 + nu) / (1 + nu) - 3 * 0 ^ 2 + 0 ^ 4) = (1 - nu) * (2 + nu) / 4 := by
  field_simp
  ring

/-- At the wafer edge, the radial profile of the relative correction has the value g(1) = (1−nu)/4. -/
theorem correction_profile_at_edge (nu : ℝ) (hnu : 0 < nu) :
    (1 - nu ^ 2) / 8 * (2 * (2 + nu) / (1 + nu) - 3 * 1 ^ 2 + 1 ^ 4) = (1 - nu) / 4 := by
  field_simp
  ring

end DistortionOfAChuckedWaferEdge
